import Mathlib

/-!
# Oxygen flux and growth rate of an evaporating GeO₂ film

A flat GeO₂ film of constant density grows on germanium by O₂ diffusion and loses GeO by evaporation at a constant rate. The O₂ flux is uniform in depth, so the concentration falls linearly from a fixed value at the outer surface to zero at the germanium. The thickness x obeys dx/dt = kₚ/x − kᵥ. Here kₚ is the product of the volume per GeO₂ unit, the diffusion coefficient and the surface concentration, and kᵥ is the thickness evaporated per unit time.

In the flux theorem, z is the depth below the outer surface, a the film thickness, d the O₂ diffusion coefficient and g the dissolved O₂ concentration at the outer surface; the derivative is with respect to z. In the partial fraction theorem, z is the film thickness x, a is kₚ and b is kᵥ.
-/

open Real

namespace OxygenFluxAndGrowthRateOf

/-- For the linear O₂ concentration profile g(1 − z/a), the inward Fick flux, −d times the derivative with respect to depth z, equals d·g/a. -/
theorem fick_flux_of_linear_oxygen_profile (z a d g : ℝ) (hz : 0 < z) (ha : 0 < a) (hd : 0 < d) (hg : 0 < g) :
    (-d) * deriv (fun z ↦ g * (1 - z / a)) z = d * g / a := by
  have hder : HasDerivAt (fun z ↦ g * (1 - z / a)) _ z :=
    (((hasDerivAt_id' _).div_const a).const_sub 1).const_mul g
  rw [hder.deriv]
  ring

/-- At a film thickness z with a − b·z ≠ 0, the expression z/(a − b·z) for the reciprocal growth rate splits into −1/b + (a/b)/(a − b·z). -/
theorem reciprocal_growth_rate_partial_fractions (z a b : ℝ) (hz : 0 < z) (ha : 0 < a) (hb : 0 < b) (hne : a - b * z ≠ 0) :
    (-1) / b + a / b / (a - b * z) = z / (a - b * z) := by
  field_simp
  ring

end OxygenFluxAndGrowthRateOf
